import Mathlib

/-!
# Two derivatives for the hot-electron luminescence peak of a model transistor

A model AlGaN/GaN transistor at drain bias v carries the current gu, with transconductance g and gate overdrive u. The channel and a series resistance R take the voltage x = au, where a = 1 + Rg; the remainder v − x falls uniformly over a length d. Light emission is taken proportional to the current times the probability that an electron (charge magnitude q, exponentially distributed free paths of mean λ) gains energy E in one flight: L = (g/a)·x·exp(−bb/(v − x)) for 0 < x < v, with bb = Ed/(qλ). All parameters are independent of u.

In the first theorem, z is the voltage x, and log is the natural logarithm. In the second, z is the ratio x*/v, where x* is the value of x at maximum emission; the peak condition then reads (1 − z)²/z = bb/v.
-/

open Real

namespace TwoDerivativesForTheHotElectron

/-- For positive v, bb and z with z ≠ v, the function log z − bb/(v − z), which in the model's range is the logarithm of the emission up to an additive constant, has the derivative 1/z − bb/(v − z)² with respect to the voltage z. -/
theorem logarithmic_slope_of_emission (v bb z : ℝ) (hv : 0 < v) (hbb : 0 < bb) (hz : 0 < z) (hne : v - z ≠ 0)
    (hne1 : (v - z) ^ 2 ≠ 0) :
    deriv (fun z ↦ log z - bb / (v - z)) z = 1 / z - bb / (v - z) ^ 2 := by
  have hder : HasDerivAt (fun z ↦ log z - bb / (v - z)) _ z :=
    ((hasDerivAt_id' _).log (by positivity)).fun_sub ((hasDerivAt_const _ bb).fun_div ((hasDerivAt_id' _).const_sub v) hne)
  rw [hder.deriv]
  ring

/-- For z > 0, the left side (1 − z)²/z of the peak condition has the derivative 1 − 1/z² with respect to the ratio z. -/
theorem derivative_of_peak_condition_left_side (z : ℝ) (hz : 0 < z) :
    deriv (fun z ↦ (1 - z) ^ 2 / z) z = 1 - 1 / z ^ 2 := by
  have hder : HasDerivAt (fun z ↦ (1 - z) ^ 2 / z) _ z :=
    (((hasDerivAt_id' _).const_sub 1).fun_pow 2).fun_div (hasDerivAt_id' _) (by positivity)
  rw [hder.deriv]
  field_simp
  ring

end TwoDerivativesForTheHotElectron
